import Mathlib

/-!
# Polarizability anisotropy, depolarization and the King factor in Rayleigh scattering

Randomly oriented gas molecules scatter light as point dipoles with a real, symmetric polarizability tensor A. In the two theorems on principal values, p, q, b are those of A, with mean a = (p+q+b)/3 and squared anisotropy γ² = [(p−q)²+(q−b)²+(b−p)²]/2.

The symbol x is γ²/a², and the King factor multiplying the isotropic Rayleigh cross section is 1+2x/9. The symbol rx is the depolarization ratio for natural light observed at right angles. Orientational averaging, taken as given, yields mean squares a²(1+4x/45) for diagonal and a²x/15 for off-diagonal elements of A.

In the oscillator theorem the molecule is axially symmetric, with undamped oscillators of common strength ℓ. There p and q are the squared resonance wavenumbers parallel and perpendicular to the axis, and t is the light's squared wavenumber. The principal values are ℓ/(p−t) once and ℓ/(q−t) twice.
-/

open Real

namespace PolarizabilityAnisotropyDepolarizationAndTheKing

/-- For positive principal polarizabilities, the sum of their squares equals 3a² + (2/3)γ². -/
theorem sum_sq_principal_values_eq_mean_and_anisotropy_parts (p q b : ℝ) (hp : 0 < p) (hq : 0 < q) (hb : 0 < b) :
    p ^ 2 + q ^ 2 + b ^ 2 = 3 * ((p + q + b) / 3) ^ 2 + ((p - q) ^ 2 + (q - b) ^ 2 + (b - p) ^ 2) / 3 := by
  ring

/-- For x > 0, the ratio of two off-diagonal mean squares to the sum of one diagonal and one off-diagonal mean square, all in units of a², equals the depolarization ratio rx = 6x/(45+7x). -/
theorem depolarization_ratio_from_mean_squares (x rx : ℝ) (hx : 0 < x) (erx : rx = 6 * x / (45 + 7 * x)) :
    2 * x / 15 / (1 + 4 * x / 45 + x / 15) = rx := by
  subst erx
  field_simp
  ring

/-- For x > 0 and the depolarization ratio rx = 6x/(45+7x), with 6 − 7·rx nonzero, the King factor 1 + 2x/9 equals (6 + 3·rx)/(6 − 7·rx). -/
theorem king_factor_from_depolarization_ratio (x rx : ℝ) (hx : 0 < x) (hne : 6 - 7 * rx ≠ 0) (erx : rx = 6 * x / (45 + 7 * x)) :
    (6 + 3 * rx) / (6 - 7 * rx) = 1 + 2 * x / 9 := by
  subst erx
  field_simp
  ring

/-- For positive principal polarizabilities, the squared anisotropy γ² equals 9a² minus three times the sum of their pairwise products. -/
theorem anisotropy_sq_from_pair_products_of_principal_values (p q b : ℝ) (hp : 0 < p) (hq : 0 < q) (hb : 0 < b) :
    ((p - q) ^ 2 + (q - b) ^ 2 + (b - p) ^ 2) / 2 = (p + q + b) ^ 2 - 3 * (p * q + q * b + b * p) := by
  ring

/-- In the oscillator model, off both resonances and where the mean polarizability is nonzero, the squared relative anisotropy γ²/a² equals (q − p)²/((q + 2p)/3 − t)². -/
theorem oscillator_relative_anisotropy_sq_vs_wavenumber (p q t : ℝ) (hp : 0 < p) (hq : 0 < q) (ht : 0 < t) (hne : 1 / (p - t) + 2 / (q - t) ≠ 0)
    (hne1 : p - t ≠ 0) (hne2 : q - t ≠ 0) (hne3 : ((q + 2 * p) / 3 - t) ^ 2 ≠ 0) :
    (3 * (1 / (p - t) - 1 / (q - t)) / (1 / (p - t) + 2 / (q - t))) ^ 2 = (q - p) ^ 2 / ((q + 2 * p) / 3 - t) ^ 2 := by
  field_simp
  ring

end PolarizabilityAnisotropyDepolarizationAndTheKing
